import Mathlib

/-!
# Conserved quantities for the Mazur–Suzuki bound: harmonic oscillator and Toda ring

The Mazur–Suzuki bound limits a time-averaged autocorrelation from below through overlaps with orthogonal conserved quantities. Two classical examples are taken in reduced units.

Harmonic oscillator (unit mass, frequency and thermal energy): En = (q² + p²)/2 is the energy, Ac the conserved part (period average) of q⁴ − 3, and Qa, Qb are orthogonal conserved quantities.

Toda ring (unit masses, bond energy exp(−stretch)): q1, q2, q3 are displacements; p1, p2, p3 momenta, equal to velocities; u1, u2, u3 the forces exp(−stretch) of bonds 1–2, 2–3, 3–1; th the temperature; P the applied compressive force. For three particles, Jc is the total energy current, Mom the total momentum, Cub a conserved quantity cubic in the momenta, and Qtwo is Cub minus its component (th + 2P)·Mom along Mom.

The expressions for these quantities are premises; conservation and orthogonality are not proved here.
-/

open Real

namespace ConservedQuantitiesForTheMazurSuzuki

/-- For the oscillator, the conserved part Ac = (3/2)En² − 3 equals 6·Qa + (3/2)·Qb, where Qa = En − 1 and Qb = En² − 4En + 2. -/
theorem oscillator_conserved_part_as_linear_combination (En Ac Qa Qb : ℝ) (hEn : 0 < En) (eAc : Ac = 3 * En ^ 2 / 2 - 3) (eQa : Qa = En - 1)
    (eQb : Qb = En ^ 2 - 4 * En + 2) :
    Ac = 6 * Qa + 3 * Qb / 2 := by
  subst eQb eQa eAc
  ring

/-- The force on particle 2, minus the derivative of the energy of its two bonds with respect to q2, equals the force exp(−(q2 − q1)) of bond 1–2 less the force exp(−(q3 − q2)) of bond 2–3. -/
theorem toda_force_is_difference_of_bond_forces (q1 q2 q3 : ℝ) :
    -deriv (fun q2 ↦ exp (-(q2 - q1)) + exp (-(q3 - q2))) q2 = exp (-(q2 - q1)) - exp (-(q3 - q2)) := by
  have hder : HasDerivAt (fun q2 ↦ exp (-(q2 - q1)) + exp (-(q3 - q2))) _ q2 :=
    ((hasDerivAt_id' _).sub_const q1).fun_neg.exp.fun_add ((hasDerivAt_id' _).const_sub q3).fun_neg.exp
  rw [hder.deriv]
  ring

/-- The chain-rule expression for the rate of change of the bond force exp(−(q2 − q1)), with velocities p1 and p2, equals that force times p1 − p2. -/
theorem toda_bond_force_rate_of_change (p1 p2 q1 q2 : ℝ) :
    deriv (fun q1 ↦ exp (-(q2 - q1))) q1 * p1 + deriv (fun q2 ↦ exp (-(q2 - q1))) q2 * p2 = exp (-(q2 - q1)) * (p1 - p2) := by
  have hder1 : HasDerivAt (fun q1 ↦ exp (-(q2 - q1))) _ q1 :=
    ((hasDerivAt_id' _).const_sub q2).fun_neg.exp
  have hder2 : HasDerivAt (fun q2 ↦ exp (-(q2 - q1))) _ q2 :=
    ((hasDerivAt_id' _).sub_const q1).fun_neg.exp
  rw [hder1.deriv, hder2.deriv]
  ring

/-- On a ring of three particles, Qtwo = Cub − (th + 2P)·Mom equals (p1³ + p2³ + p3³ − 3·th·Mom)/3 plus twice the thermal current Jc − P·Mom. -/
theorem toda_cubic_quantity_in_terms_of_thermal_current (p1 p2 p3 u1 u2 u3 th P Jc Mom Cub Qtwo : ℝ) (hu1 : 0 < u1) (hu2 : 0 < u2) (hu3 : 0 < u3)
    (hth : 0 < th) (hP : 0 < P)
    (eJc : Jc = ((p1 + p2) * u1 + (p2 + p3) * u2 + (p3 + p1) * u3) / 2)
    (eMom : Mom = p1 + p2 + p3) (eCub : Cub = (p1 ^ 3 + p2 ^ 3 + p3 ^ 3) / 3 + 2 * Jc)
    (eQtwo : Qtwo = Cub - (th + 2 * P) * Mom) :
    Qtwo = (p1 ^ 3 + p2 ^ 3 + p3 ^ 3 - 3 * th * Mom) / 3 + 2 * (Jc - P * Mom) := by
  subst eQtwo eCub eMom eJc
  ring

end ConservedQuantitiesForTheMazurSuzuki
